import Mathlib

/-!
# Pair approximation for a lattice model with a poisoning transition

Each site of an infinite lattice has z nearest neighbours and is active or inactive. An active site becomes inactive at rate 1; an inactive site with n active neighbours becomes active at rate lam·n/z. The state is translation invariant, with the same statistics for every neighbour pair. The fraction of active sites is r, and u is the probability that a neighbour pair is active–inactive in that order, so r − u is the probability that both are active. The pair approximation takes each further neighbour of an inactive site in a pair to be active with probability u/(1 − r). In it, Fr, Fu and Fv are the time derivatives of r, u and r − u, and gain is the creation term in Fv. The threshold is lc = z/(z − 1), and rs is the stationary active fraction that is positive for lam > lc.
-/

open Real

namespace PairApproximationForALatticeModel

/-- In the pair approximation, the rate of change of the active fraction minus that of the active–active pair probability equals the closed expression Fu for the rate of change of the active–inactive pair probability. -/
theorem active_inactive_pair_rate_eq_density_rate_sub_active_pair_rate (lam z r u Fr lc Fu gain Fv : ℝ) (hlam : 0 < lam) (hz : 0 < z) (hr : 0 < r) (hu : 0 < u)
    (hne : z - 1 ≠ 0) (hne1 : 1 - r ≠ 0) (hne2 : lc ≠ 0) (eFr : Fr = (-r) + lam * u)
    (elc : lc = z / (z - 1))
    (eFu : Fu = r + (lam - 2 - 2 * lam / z) * u - 2 * lam / lc * u ^ 2 / (1 - r))
    (egain : gain = 2 * lam / z * (u + (z - 1) * u ^ 2 / (1 - r)))
    (eFv : Fv = (-2) * (r - u) + gain) :
    Fr - Fv = Fu := by
  subst eFv egain eFu elc eFr
  field_simp
  ring

/-- For an active fraction rs and an active–inactive pair probability rs/lam, a neighbour of an inactive site is active with probability 1 − lc/lam. -/
theorem active_neighbour_probability_of_inactive_site (lam z lc rs : ℝ) (hlam : 0 < lam) (hz : 0 < z) (hne : z - 1 ≠ 0)
    (hne1 : (z - 1) * lam - 1 ≠ 0) (hne2 : 1 - rs ≠ 0) (elc : lc = z / (z - 1))
    (ers : rs = ((z - 1) * lam - z) / ((z - 1) * lam - 1)) :
    rs / lam / (1 - rs) = 1 - lc / lam := by
  subst ers elc
  grind

/-- The stationary active fraction rs equals x/(1 + x), where x = lam − lc is the distance from the threshold. -/
theorem stationary_density_as_function_of_distance_from_threshold (lam z lc rs : ℝ) (hlam : 0 < lam) (hz : 0 < z) (hne : z - 1 ≠ 0)
    (hne1 : (z - 1) * lam - 1 ≠ 0) (hne2 : 1 + lam - lc ≠ 0) (elc : lc = z / (z - 1))
    (ers : rs = ((z - 1) * lam - z) / ((z - 1) * lam - 1)) :
    rs = (lam - lc) / (1 + lam - lc) := by
  subst ers elc
  grind

/-- The derivative with respect to lam of the formula for the stationary active fraction rs equals 1 at lam = lc. -/
theorem stationary_density_slope_at_threshold_eq_one (z lc : ℝ) (hz : 0 < z) (hne : z - 1 ≠ 0) (hne1 : (z - 1) * lc - 1 ≠ 0)
    (elc : lc = z / (z - 1)) :
    deriv (fun lam ↦ ((z - 1) * lam - z) / ((z - 1) * lam - 1)) lc = 1 := by
  subst elc
  have hder : HasDerivAt (fun lam ↦ ((z - 1) * lam - z) / ((z - 1) * lam - 1)) _ (z / (z - 1)) :=
    (((hasDerivAt_id' _).const_mul (z - 1)).sub_const z).fun_div (((hasDerivAt_id' _).const_mul (z - 1)).sub_const 1) (by positivity)
  rw [hder.deriv]
  field_simp
  ring

end PairApproximationForALatticeModel
